import Mathlib

/-!
# Resistivity of a metal with two carrier lifetimes and trace impurities

A cubic metal with constant Fermi speed is treated in the relaxation-time approximation. A fraction p of its Fermi-surface area (the necks) has lifetime b, and the rest (the bellies) has lifetime a. Impurities scatter elastically and isotropically, adding a uniform rate g to both inverse lifetimes. The conductivity is w times the area-averaged lifetime, where w = e1²vA/(12π³h1), with Fermi speed v, Fermi-surface area A, elementary charge e1 and reduced Planck constant h1. For the special case of a free-electron sphere, kf is the Fermi wavenumber and m1 the electron mass, so v = h1·kf/m1 and A = 4π·kf². The symbol z is the lifetime difference a − b divided by the mean lifetime (1 − p)a + pb, both without impurities.
-/

open Real

namespace ResistivityOfAMetalWithTwo

/-- For a spherical Fermi surface with free-electron speed, the Fermi-surface expression e1²vA/(12π³h1) equals n·e1²/m1 with electron density n = kf³/(3π²). -/
theorem drude_weight_of_free_electron_sphere (kf m1 h1 e1 : ℝ) (hkf : 0 < kf) (hm1 : 0 < m1) (hh1 : 0 < h1) (he1 : 0 < e1) :
    e1 ^ 2 * (h1 * kf / m1) * (4 * π * kf ^ 2) / (12 * π ^ 3 * h1) = kf ^ 3 / (3 * π ^ 2) * e1 ^ 2 / m1 := by
  field_simp
  ring

/-- The derivative of the resistivity with respect to the impurity scattering rate g, taken at g = 0, is the mean square lifetime divided by w times the square of the mean lifetime. -/
theorem deriv_resistivity_at_zero_impurity_rate (p a b w : ℝ) (hp : 0 < p) (ha : 0 < a) (hb : 0 < b) (hw : 0 < w)
    (hne : w * ((1 - p) * a / (1 + 0 * a) + p * b / (1 + 0 * b)) ≠ 0) (hne1 : 1 + 0 * a ≠ 0)
    (hne2 : 1 + 0 * b ≠ 0) (hne3 : w * ((1 - p) * a + p * b) ^ 2 ≠ 0) :
    deriv (fun g ↦ 1 / (w * ((1 - p) * a / (1 + g * a) + p * b / (1 + g * b)))) 0 = ((1 - p) * a ^ 2 + p * b ^ 2) / (w * ((1 - p) * a + p * b) ^ 2) := by
  have hder : HasDerivAt (fun g ↦ 1 / (w * ((1 - p) * a / (1 + g * a) + p * b / (1 + g * b)))) _ 0 :=
    (hasDerivAt_const _ 1).fun_div ((((hasDerivAt_const _ ((1 - p) * a)).fun_div (((hasDerivAt_id' _).mul_const a).const_add 1) (by positivity)).fun_add ((hasDerivAt_const _ (p * b)).fun_div (((hasDerivAt_id' _).mul_const b).const_add 1) (by positivity))).const_mul w) (by positivity)
  rw [hder.deriv]
  field_simp
  ring

/-- With belly and neck lifetimes of 1 + pz and 1 − (1 − p)z in units of the mean lifetime, the area-averaged squared lifetime is 1 + p(1 − p)z² in units of the mean lifetime squared. -/
theorem mean_square_scaled_lifetime_eq (p z : ℝ) (hp : 0 < p) (hz : 0 < z) :
    (1 - p) * (1 + p * z) ^ 2 + p * (1 - (1 - p) * z) ^ 2 = 1 + p * (1 - p) * z ^ 2 := by
  ring

end ResistivityOfAMetalWithTwo
